import Mathlib

/-!
# Facet erosion and edge recession of an etch mask

A mask with a straight edge and a vertical sidewall lies on a flat oxide layer. From time zero, a plane facet starting at the upper corner moves into the mask along its own normal at constant speed Vn, keeping its angle ph to the horizontal. The sidewall itself does not erode and the oxide is not undercut. Hs is the initial mask height and tt the etch time. Once the sidewall is gone, and while some flat top remains, the mask edge has receded along the interface by (Vn·tt − Hs·cos ph)/sin ph.

A = Vn/cos ph is the rate at which the sidewall height falls while sidewall remains, and B = Vn/sin ph is the later recession rate of the edge. The facet angle in radians is then arctan(A/B).
-/

open Real

namespace FacetErosionAndEdgeRecessionOf

/-- The time derivative of the edge recession (Vn·tt − Hs·cos ph)/sin ph is Vn/sin ph. -/
theorem edge_recession_rate (tt Vn Hs ph : ℝ) (htt : 0 < tt) (hVn : 0 < Vn) (hHs : 0 < Hs) (hph : 0 < ph)
    (hne : sin ph ≠ 0) :
    deriv (fun tt ↦ (Vn * tt - Hs * cos ph) / sin ph) tt = Vn / sin ph := by
  have hder : HasDerivAt (fun tt ↦ (Vn * tt - Hs * cos ph) / sin ph) _ tt :=
    (((hasDerivAt_id' _).const_mul Vn).sub_const (Hs * cos ph)).div_const (sin ph)
  rw [hder.deriv]
  ring

/-- The derivative of the facet angle arctan(A/B) with respect to the sidewall rate A at fixed B, multiplied by A, is AB/(A² + B²). -/
theorem facet_angle_sensitivity_to_sidewall_rate (A B : ℝ) (hA : 0 < A) (hB : 0 < B) :
    A * deriv (fun A ↦ arctan (A / B)) A = A * B / (A ^ 2 + B ^ 2) := by
  have hder : HasDerivAt (fun A ↦ arctan (A / B)) _ A :=
    ((hasDerivAt_id' _).div_const B).arctan
  rw [hder.deriv]
  field_simp
  ring

/-- The derivative of the facet angle arctan(A/B) with respect to the recession rate B at fixed A, multiplied by B, is −AB/(A² + B²). -/
theorem facet_angle_sensitivity_to_recession_rate (A B : ℝ) (hA : 0 < A) (hB : 0 < B) :
    B * deriv (fun B ↦ arctan (A / B)) B = (-A) * B / (A ^ 2 + B ^ 2) := by
  have hder : HasDerivAt (fun B ↦ arctan (A / B)) _ B :=
    ((hasDerivAt_const _ A).fun_div (hasDerivAt_id' _) (by positivity)).arctan
  rw [hder.deriv]
  field_simp
  ring

end FacetErosionAndEdgeRecessionOf
